import Mathlib

/-!
# Growth rate and limiting thickness of an oxide film in the Cabrera–Mott model

A plane oxide film of thickness x grows by ions that enter over an energy barrier and do not return. The voltage across the film is constant and the field uniform, so the field lowers the barrier from w to w − b/x. Here b is the ion charge times the distance from the well to the barrier top times the voltage, and th is the thermal energy kT. The growth rate is r0 · exp(−(w − b/x)/th), where r0 is the rate without a barrier. The limiting thickness is the one at which the growth rate has fallen to a chosen threshold r. In its temperature form, t is the temperature, xa = b/w is the thickness at which the barrier vanishes, and tc = w/(k ln(r0/r)) is the critical temperature, with k the Boltzmann constant.
-/

open Real

namespace GrowthRateAndLimitingThicknessOf

/-- The derivative of the relative growth rate exp(−(w − b/x)/th) with respect to the film thickness x is −b/(th·x²) times that relative rate. -/
theorem deriv_relative_growth_rate_wrt_thickness (x w b th : ℝ) (hx : 0 < x) (hw : 0 < w) (hb : 0 < b) (hth : 0 < th) :
    deriv (fun x ↦ exp ((-(w - b / x)) / th)) x = (-b) / (th * x ^ 2) * exp ((-(w - b / x)) / th) := by
  have hder : HasDerivAt (fun x ↦ exp ((-(w - b / x)) / th)) _ x :=
    ((((hasDerivAt_const _ b).fun_div (hasDerivAt_id' _) (by positivity)).const_sub w).fun_neg.div_const th).exp
  rw [hder.deriv]
  ring

/-- The derivative of the limiting thickness xa/(1 − t/tc) with respect to the temperature t, at fixed xa and tc, is this expression divided by tc − t. -/
theorem deriv_limiting_thickness_wrt_temperature (t tc xa : ℝ) (ht : 0 < t) (htc : 0 < tc) (hxa : 0 < xa) (hne : 1 - t / tc ≠ 0)
    (hne1 : tc - t ≠ 0) :
    deriv (fun t ↦ xa / (1 - t / tc)) t = xa / (1 - t / tc) / (tc - t) := by
  have hder : HasDerivAt (fun t ↦ xa / (1 - t / tc)) _ t :=
    (hasDerivAt_const _ xa).fun_div (((hasDerivAt_id' _).div_const tc).const_sub 1) hne
  rw [hder.deriv]
  field_simp
  ring

/-- The threshold rate r times the derivative of the limiting thickness b/(w − th·ln(r0/r)) with respect to r equals −th·b/(w − th·ln(r0/r))². -/
theorem threshold_mul_deriv_limiting_thickness_wrt_threshold (w b th r0 r : ℝ) (hw : 0 < w) (hb : 0 < b) (hth : 0 < th) (hr0 : 0 < r0) (hr : 0 < r)
    (hne : w - th * log (r0 / r) ≠ 0) (hne1 : (w - th * log (r0 / r)) ^ 2 ≠ 0) :
    r * deriv (fun r ↦ b / (w - th * log (r0 / r))) r = (-th) * b / (w - th * log (r0 / r)) ^ 2 := by
  have hder : HasDerivAt (fun r ↦ b / (w - th * log (r0 / r))) _ r :=
    (hasDerivAt_const _ b).fun_div (((((hasDerivAt_const _ r0).fun_div (hasDerivAt_id' _) (by positivity)).log (by positivity)).const_mul th).const_sub w) hne
  rw [hder.deriv]
  field_simp
  ring

end GrowthRateAndLimitingThicknessOf
